import Mathlib

/-!
# Calogero–Sutherland gas on a ring: ground-state energy count and chemical potential

Identical spinless bosons of mass m move on a ring of circumference L at zero temperature, with pair potential ħ²q²s(s−1)/(m sin²(qxᵢⱼ)), where q = π/L, xᵢⱼ = xᵢ − xⱼ and s > 1/2. The ground state is Ψ = ∏|sin(qxᵢⱼ)|ˢ, a product over pairs. In Σᵢ(∂ ln Ψ/∂xᵢ)²/(sq)², each pair and each triple of particles contributes the constant −2. For N particles this leads to the energy π²ħ²s²N(N²−1)/(6mL²). In the thermodynamic limit the energy per length is s²π²ħ²n³/(6m), and its derivative with respect to the density n = N/L is the chemical potential. These results are the premises here.

In the theorems, Ns is the particle number N, treated as a real number, lam is the dimensionless interaction parameter s, and n is the density. Units are ħ = m = 1.
-/

open Real

namespace CalogeroSutherlandGasOnARing

/-- Twice the number of pairs, Ns(Ns−1), plus twice the number of triples, Ns(Ns−1)(Ns−2)/3, equals Ns(Ns²−1)/3. -/
theorem pair_and_triple_constants_sum (Ns : ℝ) (hNs : 0 < Ns) :
    Ns * (Ns - 1) + Ns * (Ns - 1) * (Ns - 2) / 3 = Ns * (Ns ^ 2 - 1) / 3 := by
  ring

/-- The derivative of the energy per length lam²π²n³/6 with respect to the density n is lam²π²n²/2, the chemical potential. -/
theorem chemical_potential_from_energy_density (n lam : ℝ) (hn : 0 < n) (hlam : 0 < lam) :
    deriv (fun n ↦ lam ^ 2 * π ^ 2 * n ^ 3 / 6) n = lam ^ 2 * π ^ 2 * n ^ 2 / 2 := by
  have hder : HasDerivAt (fun n ↦ lam ^ 2 * π ^ 2 * n ^ 3 / 6) _ n :=
    (((hasDerivAt_id' _).fun_pow 3).const_mul (lam ^ 2 * π ^ 2)).div_const 6
  rw [hder.deriv]
  ring

end CalogeroSutherlandGasOnARing
